import Mathlib

/-!
# Gate depletion in a MOS capacitor: oxide voltage and Fermi–Dirac occupation

A planar capacitor has an n-type semiconductor gate, a charge-free oxide and a p-type substrate. Here qq is the elementary charge, Nn the gate's uniform ionised donor density, ep its absolute permittivity, and Cx the oxide capacitance per area. Uu, the voltage shared by gate and oxide, is the gate voltage minus the flat-band voltage and the channel surface potential. The depletion approximation gives the oxide voltage V₀(√(1 + 2·Uu/V₀) − 1), with V₀ = qq·ep·Nn/Cx²; this expression is taken as a premise. At fixed surface potential, its derivative with respect to Uu is the differential capacitance per area divided by Cx.

Beyond that approximation, the gate's electrons follow Fermi–Dirac statistics at temperature T. Then x is a state's energy and y the Fermi level, both measured from the conduction band edge in units of kT, k being Boltzmann's constant.
-/

open Real

namespace GateDepletionInAMosCapacitor

/-- For positive qq, Nn, ep, Uu and Cx, the derivative of the oxide voltage of the depletion approximation with respect to the shared voltage Uu is 1/√(1 + 2·Cx²·Uu/(qq·ep·Nn)). -/
theorem oxide_voltage_derivative_eq_inverse_sqrt (qq Nn ep Uu Cx : ℝ) (hqq : 0 < qq) (hNn : 0 < Nn) (hep : 0 < ep) (hUu : 0 < Uu)
    (hCx : 0 < Cx) :
    deriv (fun Uu ↦ qq * ep * Nn / Cx ^ 2 * (√(1 + 2 * Uu / (qq * ep * Nn / Cx ^ 2)) - 1)) Uu = 1 / √(1 + 2 * Cx ^ 2 * Uu / (qq * ep * Nn)) := by
  have hder : HasDerivAt (fun Uu ↦ qq * ep * Nn / Cx ^ 2 * (√(1 + 2 * Uu / (qq * ep * Nn / Cx ^ 2)) - 1)) _ Uu :=
    ((((((hasDerivAt_id' _).const_mul 2).div_const (qq * ep * Nn / Cx ^ 2)).const_add 1).sqrt (by positivity)).sub_const 1).const_mul (qq * ep * Nn / Cx ^ 2)
  rw [hder.deriv]
  field_simp

/-- For a reduced energy x above the band edge and any reduced Fermi level y, the derivative of −ln(1 + exp(y − x)) with respect to x is the Fermi–Dirac occupation 1/(1 + exp(x − y)). -/
theorem fermi_dirac_occupation_antiderivative (x y : ℝ) (hx : 0 < x) :
    deriv (fun x ↦ -log (1 + exp (y - x))) x = 1 / (1 + exp (x - y)) := by
  have hder : HasDerivAt (fun x ↦ -log (1 + exp (y - x))) _ x :=
    ((((hasDerivAt_id' _).const_sub y).exp.const_add 1).log (by positivity)).fun_neg
  rw [hder.deriv]
  simp only [Real.exp_add, Real.exp_sub, Real.exp_neg]
  field_simp
  ring

end GateDepletionInAMosCapacitor
